import Mathlib

/-!
# Ostwald ripening with a diffusion cut-off: surface flux and scaled size distribution

Silicon spheres in a silicon-rich oxide grow or dissolve by steady diffusion of solute with diffusivity D. Around a sphere of radius R, the diffusion field ends at the distance L from the surface; dc is the concentration there minus that at the surface, and rr is the distance from the centre.

The critical radius R* separates growing from dissolving spheres, and u is a sphere's radius divided by R*. The growth law is dR³/dt = 3α(u − 1)(1 + ba·u), with constants α and ba = R*/L. In the self-similar state R*³ rises at a constant rate K, and a²b = 3α/K. The largest scaled radius a is taken as a double root of u³ − a²b(u − 1)(1 + ba·u); the third root is −b, with b also written bb. Per unit of ln R*³, u decreases at the rate v = (a − u)²(u + bb)/(3u²).
-/

open Real

namespace OstwaldRipeningWithADiffusionCut

/-- For the radial concentration profile that rises by dc between the sphere's surface and the distance L from it, D times the concentration gradient at the surface is (D·dc/R)(1 + R/L). -/
theorem surface_flux_with_diffusion_cutoff (D R L dc : ℝ) (hD : 0 < D) (hR : 0 < R) (hL : 0 < L) (hdc : 0 < dc)
    (hne : 1 - R / (R + L) ≠ 0) :
    D * deriv (fun rr ↦ dc * (1 - R / rr) / (1 - R / (R + L))) R = D * dc / R * (1 + R / L) := by
  have hder : HasDerivAt (fun rr ↦ dc * (1 - R / rr) / (1 - R / (R + L))) _ R :=
    ((((hasDerivAt_const _ R).fun_div (hasDerivAt_id' _) (by positivity)).const_sub 1).const_mul dc).div_const (1 - R / (R + L))
  rw [hder.deriv]
  grind

/-- If b = a(2 − a)/(a − 1)² and ba = (2a − 3)/[a(2 − a)], the cubic u³ − a²b(u − 1)(1 + ba·u) equals (u − a)²(u + b). -/
theorem scaled_growth_cubic_factors_with_double_root (a u b ba : ℝ) (ha : 0 < a) (hu : 0 < u) (hne : (a - 1) ^ 2 ≠ 0) (hne1 : a * (2 - a) ≠ 0)
    (eb : b = a * (2 - a) / (a - 1) ^ 2) (eba : ba = (2 * a - 3) / (a * (2 - a))) :
    u ^ 3 - a ^ 2 * b * (u - 1) * (1 + ba * u) = (u - a) ^ 2 * (u + b) := by
  subst eba eb
  grind

/-- The derivative with respect to u of the exponent in the size distribution, written with logarithms and a rational term, is −3u²/[(a − u)²(u + bb)]. This is −1/v. -/
theorem deriv_size_distribution_exponent (a u bb : ℝ) (ha : 0 < a) (hu : 0 < u) (hbb : 0 < bb) (hne : a - u ≠ 0)
    (hne1 : (a + bb) * (a - u) ≠ 0) (hne2 : (a - u) ^ 2 * (u + bb) ≠ 0) :
    deriv (fun u ↦ 3 * a * (a + 2 * bb) / (a + bb) ^ 2 * log (a / (a - u)) + (3 - 3 * a * (a + 2 * bb) / (a + bb) ^ 2) * log (bb / (u + bb)) - 3 * a * u / ((a + bb) * (a - u))) u = (-3) * u ^ 2 / ((a - u) ^ 2 * (u + bb)) := by
  have hder : HasDerivAt (fun u ↦ 3 * a * (a + 2 * bb) / (a + bb) ^ 2 * log (a / (a - u)) + (3 - 3 * a * (a + 2 * bb) / (a + bb) ^ 2) * log (bb / (u + bb)) - 3 * a * u / ((a + bb) * (a - u))) _ u :=
    (((((hasDerivAt_const _ a).fun_div ((hasDerivAt_id' _).const_sub a) hne).log (by positivity)).const_mul (3 * a * (a + 2 * bb) / (a + bb) ^ 2)).fun_add ((((hasDerivAt_const _ bb).fun_div ((hasDerivAt_id' _).add_const bb) (by positivity)).log (by positivity)).const_mul (3 - 3 * a * (a + 2 * bb) / (a + bb) ^ 2))).fun_sub (((hasDerivAt_id' _).const_mul (3 * a)).fun_div (((hasDerivAt_id' _).const_sub a).const_mul (a + bb)) hne1)
  rw [hder.deriv]
  field_simp
  ring

end OstwaldRipeningWithADiffusionCut
